import Mathlib

/-!
# Wannier exciton: separation of the kinetic energy and slope of a Gaussian trial function

In the Wannier exciton model, an electron and a hole with isotropic effective masses m1 and m2 move in parabolic bands and attract each other through a Coulomb potential divided by the static dielectric constant κ. Exchange is left out. Pc and q are components of the centre-of-mass and relative momentum along one axis, both taken positive here. Along this axis the electron has momentum m1·Pc/(m1 + m2) + q and the hole m2·Pc/(m1 + m2) − q. The reduced mass μ is given by 1/μ = 1/m1 + 1/m2.

The ground-state energy of the relative motion is estimated with the Gaussian trial function gau = exp(−a·r²), whose radial derivative enters the mean kinetic energy. Here r is the electron–hole distance in units of 4πε₀κħ²/(μe²), with e the elementary charge, and a > 0 is the variational parameter.
-/

open Real

namespace WannierExcitonSeparationOfTheKinetic

/-- For positive momentum components Pc and q along one axis, the kinetic energies of electron and hole along that axis add up to the centre-of-mass term Pc²/(2(m1 + m2)) plus the relative term q²/(2μ), where 1/μ = 1/m1 + 1/m2. -/
theorem kinetic_energy_splits_into_centre_of_mass_and_relative_parts (m1 m2 Pc q : ℝ) (hm1 : 0 < m1) (hm2 : 0 < m2) (hPc : 0 < Pc) (hq : 0 < q) :
    (m1 * Pc / (m1 + m2) + q) ^ 2 / (2 * m1) + (m2 * Pc / (m1 + m2) - q) ^ 2 / (2 * m2) = Pc ^ 2 / (2 * (m1 + m2)) + q ^ 2 * (1 / m1 + 1 / m2) / 2 := by
  field_simp
  ring

/-- For a > 0 and r > 0, the derivative of the Gaussian trial function exp(−a·r²) with respect to the distance r is −2·a·r times the function itself. -/
theorem gaussian_trial_function_radial_derivative (r a gau : ℝ) (hr : 0 < r) (ha : 0 < a) (egau : gau = exp ((-a) * r ^ 2)) :
    deriv (fun r ↦ exp ((-a) * r ^ 2)) r = (-2) * a * r * gau := by
  subst egau
  have hder : HasDerivAt (fun r ↦ exp ((-a) * r ^ 2)) _ r :=
    (((hasDerivAt_id' _).fun_pow 2).const_mul (-a)).exp
  rw [hder.deriv]
  ring

end WannierExcitonSeparationOfTheKinetic
